import Mathlib

/-!
# Cell area of a replicated multi-port register array

A register array is built as k copies. Each copy has all the write ports and serves some of the R read ports. The cell of a copy is a square whose side, in wire pitches, is b plus the number of read ports that the copy serves. Here b is the side of a cell without ports plus the number of write ports. Areas are in squared wire pitches per stored bit, count cells alone and are summed over the copies. With the read ports shared evenly, the area is k(b + R/k)², called area. For uneven shares, s copies serve q + 1 read ports each and the other k − s copies serve q each. The numbers of read ports on two individual copies are u and v. All quantities are treated as positive real numbers.
-/

open Real

namespace CellAreaOfAReplicatedMulti

/-- Moving one read port from a copy with u read ports to a copy with v changes the sum of the squares of their read port numbers by −2(u − v − 1). -/
theorem sum_of_squares_change_on_moving_one_read_port (u v : ℝ) (hu : 0 < u) (hv : 0 < v) :
    (u - 1) ^ 2 + (v + 1) ^ 2 - u ^ 2 - v ^ 2 = (-2) * (u - v - 1) := by
  ring

/-- If s copies serve q + 1 read ports each and k − s copies serve q each, their total area is that of k even shares of the same kq + s read ports, plus s(k − s)/k. -/
theorem area_with_shares_differing_by_one (k b q s : ℝ) (hk : 0 < k) (hb : 0 < b) (hq : 0 < q) (hs : 0 < s) :
    (k - s) * (b + q) ^ 2 + s * (b + q + 1) ^ 2 = k * (b + (k * q + s) / k) ^ 2 + s * (k - s) / k := by
  field_simp
  ring

/-- The derivative of the area with respect to the number of copies k, at even shares and fixed b and R, is b² − R²/k². -/
theorem deriv_area_wrt_number_of_copies (k b R : ℝ) (hk : 0 < k) (hb : 0 < b) (hR : 0 < R) :
    deriv (fun k ↦ k * (b + R / k) ^ 2) k = b ^ 2 - R ^ 2 / k ^ 2 := by
  have hder : HasDerivAt (fun k ↦ k * (b + R / k) ^ 2) _ k :=
    (hasDerivAt_id' _).fun_mul ((((hasDerivAt_const _ R).fun_div (hasDerivAt_id' _) (by positivity)).const_add b).fun_pow 2)
  rw [hder.deriv]
  grind

/-- Going from k to k + 1 copies, with even shares in both cases, changes the area by b² − R²/(k(k + 1)). -/
theorem area_change_on_adding_one_copy (k b R area : ℝ) (hk : 0 < k) (hb : 0 < b) (hR : 0 < R)
    (earea : area = k * (b + R / k) ^ 2) :
    (k + 1) * (b + R / (k + 1)) ^ 2 - area = b ^ 2 - R ^ 2 / (k * (k + 1)) := by
  subst earea
  field_simp
  ring

/-- Replacing two copies that serve u and v read ports by one copy that serves all u + v changes the area by 2uv − b². -/
theorem area_change_on_merging_two_copies (b u v : ℝ) (hb : 0 < b) (hu : 0 < u) (hv : 0 < v) :
    (b + u + v) ^ 2 - (b + u) ^ 2 - (b + v) ^ 2 = 2 * u * v - b ^ 2 := by
  ring

end CellAreaOfAReplicatedMulti
